import Mathlib

/-!
# Line-end bias between a via and a facing tip

A metal line ends just past a via, and the tip of a second line faces it across a gap. The bias is the length added to the first line end, while the via and the facing tip stay put; a negative bias shortens the line. At zero bias, a1 is the mean overlap past the via edge (the via margin), and a2 is the mean excess of the gap over its smallest permitted value (the gap margin). A bias adds its value to the via margin and subtracts it from the gap margin. The standard deviations of the two margins are b1 for the via and b2 for the gap, both independent of the bias. The quantities a1, a2, b1 and b2 are positive. The symbol y stands for a positive bias, that is, an extension.
-/

open Real

namespace LineEndBiasBetweenAVia

/-- With the line end extended by y, the ratios of mean margin to standard deviation for the via and the gap, weighted by b1 and b2, have the mean (a1 + a2)/(b1 + b2), which does not contain y. -/
theorem weighted_mean_of_margin_ratios_eq (a1 a2 b1 b2 y : ℝ) (ha1 : 0 < a1) (ha2 : 0 < a2) (hb1 : 0 < b1) (hb2 : 0 < b2)
    (hy : 0 < y) :
    (b1 * ((a1 + y) / b1) + b2 * ((a2 - y) / b2)) / (b1 + b2) = (a1 + a2) / (b1 + b2) := by
  field_simp
  ring

/-- The bias, of either sign or zero, that brings the mean via margin to b1·(a1 + a2)/(b1 + b2) is (b1·a2 − b2·a1)/(b1 + b2). -/
theorem bias_from_via_margin_eq (a1 a2 b1 b2 : ℝ) (ha1 : 0 < a1) (ha2 : 0 < a2) (hb1 : 0 < b1) (hb2 : 0 < b2) :
    b1 * (a1 + a2) / (b1 + b2) - a1 = (b1 * a2 - b2 * a1) / (b1 + b2) := by
  field_simp
  ring

/-- The bias, of either sign or zero, that brings the mean gap margin to b2·(a1 + a2)/(b1 + b2) is (b1·a2 − b2·a1)/(b1 + b2). -/
theorem bias_from_gap_margin_eq (a1 a2 b1 b2 : ℝ) (ha1 : 0 < a1) (ha2 : 0 < a2) (hb1 : 0 < b1) (hb2 : 0 < b2) :
    a2 - b2 * (a1 + a2) / (b1 + b2) = (b1 * a2 - b2 * a1) / (b1 + b2) := by
  field_simp
  ring

end LineEndBiasBetweenAVia
